import Mathlib

/-!
# Adiabatic gas withdrawal from a Langmuir adsorbent bed

An ideal gas is in equilibrium with an adsorbent bed of independent sites, each holding at most one molecule. Withdrawal is adiabatic; gas in the voids is neglected. The Helmholtz energy, chemical potential, isotherm and temperature path are given formulas.

Ts is the temperature, Tr the reference and starting temperature, Rs the gas constant, Ns the moles of sites per adsorbent mass, y the coverage (initially y0), and Ns·y the loading. Cb is the bare adsorbent's specific heat, cs the molar heat capacity of both gas (at constant pressure) and bound molecules. The molar energy of bound molecules lies Qs below the molar gas enthalpy. fm is the bed's Helmholtz energy per adsorbent mass. mug and mugref are the gas chemical potentials at pressure Ps and reference pressure Pstar. Pm is the Langmuir equilibrium pressure, Tad the temperature along the adiabatic path.
-/

open Real

namespace AdiabaticGasWithdrawalFromALangmuir

/-- The internal energy of the bed per adsorbent mass, fm − Ts·∂fm/∂Ts at fixed coverage, equals (Cb + cs·Ns·y)·Ts − Qs·Ns·y. -/
theorem bed_internal_energy_from_helmholtz_energy (Ts Tr Qs cs Cb Rs Ns y fm : ℝ) (hTs : 0 < Ts) (hTr : 0 < Tr) (hQs : 0 < Qs)
    (hcs : 0 < cs) (hCb : 0 < Cb) (hRs : 0 < Rs) (hNs : 0 < Ns) (hy : 0 < y)
    (efm : fm = (Cb + cs * Ns * y) * Ts * (1 - log (Ts / Tr)) - Qs * Ns * y + Rs * Ts * Ns * (y * log y + (1 - y) * log (1 - y))) :
    fm - Ts * deriv (fun Ts ↦ (Cb + cs * Ns * y) * Ts * (1 - log (Ts / Tr)) - Qs * Ns * y + Rs * Ts * Ns * (y * log y + (1 - y) * log (1 - y))) Ts = (Cb + cs * Ns * y) * Ts - Qs * Ns * y := by
  subst efm
  have hder : HasDerivAt (fun Ts ↦ (Cb + cs * Ns * y) * Ts * (1 - log (Ts / Tr)) - Qs * Ns * y + Rs * Ts * Ns * (y * log y + (1 - y) * log (1 - y))) _ Ts :=
    ((((hasDerivAt_id' _).const_mul (Cb + cs * Ns * y)).fun_mul ((((hasDerivAt_id' _).div_const Tr).log (by positivity)).const_sub 1)).sub_const (Qs * Ns * y)).fun_add ((((hasDerivAt_id' _).const_mul Rs).mul_const Ns).mul_const (y * log y + (1 - y) * log (1 - y)))
  rw [hder.deriv]
  field_simp
  ring

/-- The molar enthalpy of the gas, mug − Ts·∂mug/∂Ts at fixed pressure, equals cs·Ts. -/
theorem gas_enthalpy_from_chemical_potential (Ts Tr cs Rs Ps Pstar mugref mug : ℝ) (hTs : 0 < Ts) (hTr : 0 < Tr) (hcs : 0 < cs)
    (hRs : 0 < Rs) (hPs : 0 < Ps) (hPstar : 0 < Pstar)
    (emugref : mugref = cs * Ts * (1 - log (Ts / Tr)))
    (emug : mug = mugref + Rs * Ts * log (Ps / Pstar)) :
    mug - Ts * deriv (fun Ts ↦ cs * Ts * (1 - log (Ts / Tr)) + Rs * Ts * log (Ps / Pstar)) Ts = cs * Ts := by
  subst emug emugref
  have hder : HasDerivAt (fun Ts ↦ cs * Ts * (1 - log (Ts / Tr)) + Rs * Ts * log (Ps / Pstar)) _ Ts :=
    (((hasDerivAt_id' _).const_mul cs).fun_mul ((((hasDerivAt_id' _).div_const Tr).log (by positivity)).const_sub 1)).fun_add (((hasDerivAt_id' _).const_mul Rs).mul_const (log (Ps / Pstar)))
  rw [hder.deriv]
  field_simp
  ring

/-- Along the path Tad = Tr + (Qs/cs)·ln[(Cb + cs·Ns·y)/(Cb + cs·Ns·y0)], the derivative of the bed's internal energy (Cb + cs·Ns·y)·Tad − Qs·Ns·y with respect to the loading Ns·y equals the molar gas enthalpy cs·Tad. -/
theorem temperature_path_satisfies_adiabatic_energy_balance (Tr Qs cs Cb Ns y y0 Tad : ℝ) (hTr : 0 < Tr) (hQs : 0 < Qs) (hcs : 0 < cs) (hCb : 0 < Cb)
    (hNs : 0 < Ns) (hy : 0 < y) (hy0 : 0 < y0)
    (eTad : Tad = Tr + Qs / cs * log ((Cb + cs * Ns * y) / (Cb + cs * Ns * y0))) :
    deriv (fun y ↦ (Cb + cs * Ns * y) * (Tr + Qs / cs * log ((Cb + cs * Ns * y) / (Cb + cs * Ns * y0))) - Qs * Ns * y) y / Ns = cs * Tad := by
  subst eTad
  have hder : HasDerivAt (fun y ↦ (Cb + cs * Ns * y) * (Tr + Qs / cs * log ((Cb + cs * Ns * y) / (Cb + cs * Ns * y0))) - Qs * Ns * y) _ y :=
    ((((hasDerivAt_id' _).const_mul (cs * Ns)).const_add Cb).fun_mul (((((((hasDerivAt_id' _).const_mul (cs * Ns)).const_add Cb).div_const (Cb + cs * Ns * y0)).log (by positivity)).const_mul (Qs / cs)).const_add Tr)).fun_sub ((hasDerivAt_id' _).const_mul (Qs * Ns))
  rw [hder.deriv]
  field_simp
  ring

/-- At fixed temperature, the logarithmic derivative of the Langmuir pressure Pm with respect to the loading q = Ns·y equals Ns/(q·(Ns − q)). -/
theorem langmuir_isothermal_log_pressure_slope (Ts Tr Qs Rs Pstar Ns y Pm : ℝ) (hTs : 0 < Ts) (hTr : 0 < Tr) (hQs : 0 < Qs)
    (hRs : 0 < Rs) (hPstar : 0 < Pstar) (hNs : 0 < Ns) (hy : 0 < y) (hne : 1 - y ≠ 0)
    (hne1 : Ns * Pm ≠ 0) (hne2 : Ns * y * (Ns - Ns * y) ≠ 0)
    (ePm : Pm = Pstar * exp ((-Qs) / (Rs * Tr)) * y / (1 - y) * exp ((-Qs) / Rs * (1 / Ts - 1 / Tr))) :
    deriv (fun y ↦ Pstar * exp ((-Qs) / (Rs * Tr)) * y / (1 - y) * exp ((-Qs) / Rs * (1 / Ts - 1 / Tr))) y / (Ns * Pm) = Ns / (Ns * y * (Ns - Ns * y)) := by
  subst ePm
  have hder : HasDerivAt (fun y ↦ Pstar * exp ((-Qs) / (Rs * Tr)) * y / (1 - y) * exp ((-Qs) / Rs * (1 / Ts - 1 / Tr))) _ y :=
    (((hasDerivAt_id' _).const_mul (Pstar * exp ((-Qs) / (Rs * Tr)))).fun_div ((hasDerivAt_id' _).const_sub 1) hne).mul_const (exp ((-Qs) / Rs * (1 / Ts - 1 / Tr)))
  rw [hder.deriv]
  field_simp
  ring

/-- The isosteric heat of the Langmuir isotherm, Rs·Ts²·(∂Pm/∂Ts)/Pm at fixed coverage, equals Qs. -/
theorem langmuir_isosteric_heat_eq_binding_energy (Ts Tr Qs Rs Pstar y Pm : ℝ) (hTs : 0 < Ts) (hTr : 0 < Tr) (hQs : 0 < Qs) (hRs : 0 < Rs)
    (hPstar : 0 < Pstar) (hy : 0 < y) (hne : 1 - y ≠ 0) (hne1 : Pm ≠ 0)
    (ePm : Pm = Pstar * exp ((-Qs) / (Rs * Tr)) * y / (1 - y) * exp ((-Qs) / Rs * (1 / Ts - 1 / Tr))) :
    Rs * Ts ^ 2 * deriv (fun Ts ↦ Pstar * exp ((-Qs) / (Rs * Tr)) * y / (1 - y) * exp ((-Qs) / Rs * (1 / Ts - 1 / Tr))) Ts / Pm = Qs := by
  subst ePm
  have hder : HasDerivAt (fun Ts ↦ Pstar * exp ((-Qs) / (Rs * Tr)) * y / (1 - y) * exp ((-Qs) / Rs * (1 / Ts - 1 / Tr))) _ Ts :=
    ((((hasDerivAt_const _ 1).fun_div (hasDerivAt_id' _) (by positivity)).sub_const (1 / Tr)).const_mul ((-Qs) / Rs)).exp.const_mul (Pstar * exp ((-Qs) / (Rs * Tr)) * y / (1 - y))
  rw [hder.deriv]
  field_simp
  ring

end AdiabaticGasWithdrawalFromALangmuir
